import Mathlib

/-!
# Steady vapour withdrawal from a liquefied-gas cylinder

A rigid cylinder holds liquid and vapour in equilibrium at temperature Ts and pressure Ps. Vapour leaves at molar rate nd; heat enters at rate Us·(T1 − Ts) from surroundings at T1. vl, vg are molar volumes (in flow_derivative_in_load_pressure, instead, load pressure and P0s) and hl, hg molar enthalpies of liquid and vapour; nt, ng total and vapour moles; cl the liquid's molar heat capacity; Vs the volume; Rs, ks the gas and Boltzmann constants. Ls is the molar latent heat (at T1, if it varies with slope dc). For ideal vapour, zero liquid volume and constant Ls, the saturation pressure is P0s·exp(−Ls/(Rs·Ts)).

In a molecular model, Ns molecules fill the cylinder and an outlet tube with a loaded piston (Vs includes both). Each liquid molecule has potential energy −es + P0s·4πr³/3, or generally −es + b·r^nu, at distance r from its cell's centre.
-/

open Real

namespace SteadyVapourWithdrawalFromALiquefied

/-- With the liquid amount changing at the steady rate −nd·vg/(vg − vl) and the vapour amount at nd·vl/(vg − vl), the rate of change of internal energy plus the enthalpy outflow nd·hg equals nd·(hg − hl)·vg/(vg − vl). -/
theorem steady_heat_input_for_withdrawal (vl vg nd hl hg Ps : ℝ) (hvl : 0 < vl) (hvg : 0 < vg) (hnd : 0 < nd) (hhl : 0 < hl)
    (hhg : 0 < hg) (hPs : 0 < Ps) (hne : vg - vl ≠ 0) :
    (-(hl - Ps * vl)) * nd * vg / (vg - vl) + (hg - Ps * vg) * nd * vl / (vg - vl) + nd * hg = nd * (hg - hl) * vg / (vg - vl) := by
  field_simp
  ring

/-- Let the energy of the contents be nt·cl·Ts + ng·(Ls − Rs·Ts), where ng is the temperature-dependent amount of saturated ideal vapour in the volume Vs. Its temperature derivative at fixed nt and Vs is (nt − ng)·cl + ng·(cl − Rs) + ng·Rs·(Ls/(Rs·Ts) − 1)². -/
theorem heat_capacity_of_two_phase_contents (Ls Rs Ts P0s Vs cl nt ng : ℝ) (hLs : 0 < Ls) (hRs : 0 < Rs) (hTs : 0 < Ts)
    (hP0s : 0 < P0s) (hVs : 0 < Vs) (hcl : 0 < cl) (hnt : 0 < nt)
    (eng : ng = P0s * exp ((-Ls) / (Rs * Ts)) * Vs / (Rs * Ts)) :
    deriv (fun Ts ↦ nt * cl * Ts + P0s * exp ((-Ls) / (Rs * Ts)) * Vs / (Rs * Ts) * (Ls - Rs * Ts)) Ts = (nt - ng) * cl + ng * (cl - Rs) + ng * Rs * (Ls / (Rs * Ts) - 1) ^ 2 := by
  subst eng
  have hder : HasDerivAt (fun Ts ↦ nt * cl * Ts + P0s * exp ((-Ls) / (Rs * Ts)) * Vs / (Rs * Ts) * (Ls - Rs * Ts)) _ Ts :=
    ((hasDerivAt_id' _).const_mul (nt * cl)).fun_add ((((((hasDerivAt_const _ (-Ls)).fun_div ((hasDerivAt_id' _).const_mul Rs) (by positivity)).exp.const_mul P0s).mul_const Vs).fun_div ((hasDerivAt_id' _).const_mul Rs) (by positivity)).fun_mul (((hasDerivAt_id' _).const_mul Rs).const_sub Ls))
  rw [hder.deriv]
  field_simp
  ring

/-- For the cubic well, take ln Z = Ns·ln z + ρ·Vs, with vapour number density ρ = P0s/(ks·Ts)·exp(−es/(ks·Ts)) and the cell partition function z written without its internal and constant factors. The pressure ks·Ts·∂(ln Z)/∂Vs then equals P0s·exp(−es/(ks·Ts)). -/
theorem pressure_from_partition_function (Ts P0s ks es Vs Ns : ℝ) (hTs : 0 < Ts) (hP0s : 0 < P0s) (hks : 0 < ks) (hes : 0 < es)
    (hVs : 0 < Vs) (hNs : 0 < Ns) :
    ks * Ts * deriv (fun Vs ↦ Ns * (log ((√Ts) ^ 3 * ks * Ts / P0s) + es / (ks * Ts)) + P0s / (ks * Ts) * exp ((-es) / (ks * Ts)) * Vs) Vs = P0s * exp ((-es) / (ks * Ts)) := by
  have hder : HasDerivAt (fun Vs ↦ Ns * (log ((√Ts) ^ 3 * ks * Ts / P0s) + es / (ks * Ts)) + P0s / (ks * Ts) * exp ((-es) / (ks * Ts)) * Vs) _ Vs :=
    ((hasDerivAt_id' _).const_mul (P0s / (ks * Ts) * exp ((-es) / (ks * Ts)))).const_add (Ns * (log ((√Ts) ^ 3 * ks * Ts / P0s) + es / (ks * Ts)))
  rw [hder.deriv]
  field_simp

/-- Here vl is the load pressure on the piston and vg is the prefactor of the saturation pressure. The steady flow (Us/Ls)·(T1 − Ls/(Rs·ln(vg/vl))) has the derivative −Us/(Rs·vl·ln²(vg/vl)) with respect to the load pressure. -/
theorem flow_derivative_in_load_pressure (vl vg Ls Rs T1 Us : ℝ) (hvl : 0 < vl) (hvg : 0 < vg) (hLs : 0 < Ls) (hRs : 0 < Rs)
    (hT1 : 0 < T1) (hUs : 0 < Us) (hne : Rs * log (vg / vl) ≠ 0)
    (hne1 : Rs * vl * (log (vg / vl)) ^ 2 ≠ 0) :
    deriv (fun vl ↦ Us / Ls * (T1 - Ls / (Rs * log (vg / vl)))) vl = (-Us) / (Rs * vl * (log (vg / vl)) ^ 2) := by
  have hder : HasDerivAt (fun vl ↦ Us / Ls * (T1 - Ls / (Rs * log (vg / vl)))) _ vl :=
    (((hasDerivAt_const _ Ls).fun_div ((((hasDerivAt_const _ vg).fun_div (hasDerivAt_id' _) (by positivity)).log (by positivity)).const_mul Rs) hne).const_sub T1).const_mul (Us / Ls)
  rw [hder.deriv]
  field_simp
  ring

/-- For a required delivery pressure Ps, the reciprocal of the lowest allowed temperature is taken as 1/T1 + (Rs/Ls)·ln(Pa/Ps), where Pa = P0s·exp(−Ls/(Rs·T1)) is the ambient saturation pressure. Its derivative with respect to the ambient temperature T1 is zero. -/
theorem reciprocal_limit_temperature_has_zero_ambient_derivative (Ls Rs T1 Ps P0s : ℝ) (hLs : 0 < Ls) (hRs : 0 < Rs) (hT1 : 0 < T1) (hPs : 0 < Ps)
    (hP0s : 0 < P0s) :
    deriv (fun T1 ↦ 1 / T1 + Rs / Ls * log (P0s * exp ((-Ls) / (Rs * T1)) / Ps)) T1 = 0 := by
  have hder : HasDerivAt (fun T1 ↦ 1 / T1 + Rs / Ls * log (P0s * exp ((-Ls) / (Rs * T1)) / Ps)) _ T1 :=
    ((hasDerivAt_const _ 1).fun_div (hasDerivAt_id' _) (by positivity)).fun_add ((((((hasDerivAt_const _ (-Ls)).fun_div ((hasDerivAt_id' _).const_mul Rs) (by positivity)).exp.const_mul P0s).div_const Ps).log (by positivity)).const_mul (Rs / Ls))
  rw [hder.deriv]
  field_simp
  ring

/-- For a nonzero latent heat L = Ls + dc·(Ts − T1) with slope dc > 0, the steady flow Us·(T1 − Ts)/L has the derivative −Us·Ls/L² with respect to the cylinder temperature Ts. -/
theorem flow_temperature_derivative_with_linear_latent_heat (Ls Ts T1 Us dc : ℝ) (hLs : 0 < Ls) (hTs : 0 < Ts) (hT1 : 0 < T1) (hUs : 0 < Us)
    (hdc : 0 < dc) (hne : Ls + dc * (Ts - T1) ≠ 0) (hne1 : (Ls + dc * (Ts - T1)) ^ 2 ≠ 0) :
    deriv (fun Ts ↦ Us * (T1 - Ts) / (Ls + dc * (Ts - T1))) Ts = (-Us) * Ls / (Ls + dc * (Ts - T1)) ^ 2 := by
  have hder : HasDerivAt (fun Ts ↦ Us * (T1 - Ts) / (Ls + dc * (Ts - T1))) _ Ts :=
    (((hasDerivAt_id' _).const_sub T1).const_mul Us).fun_div ((((hasDerivAt_id' _).sub_const T1).const_mul dc).const_add Ls) hne
  rw [hder.deriv]
  ring

/-- For the well of exponent nu, take the saturation pressure P proportional to Ts^(1 − 3/nu)·exp(−es/(ks·Ts)). The latent heat per molecule, expressed as ks·Ts²·d(ln P)/dTs, then equals es + (1 − 3/nu)·ks·Ts. -/
theorem latent_heat_for_power_law_well (Ts ks es nu : ℝ) (hTs : 0 < Ts) (hks : 0 < ks) (hes : 0 < es) (hnu : 0 < nu) :
    ks * Ts ^ 2 * deriv (fun Ts ↦ (1 - 3 / nu) * log Ts - es / (ks * Ts)) Ts = es + (1 - 3 / nu) * ks * Ts := by
  have hder : HasDerivAt (fun Ts ↦ (1 - 3 / nu) * log Ts - es / (ks * Ts)) _ Ts :=
    (((hasDerivAt_id' _).log (by positivity)).const_mul (1 - 3 / nu)).fun_sub ((hasDerivAt_const _ es).fun_div ((hasDerivAt_id' _).const_mul ks) (by positivity))
  rw [hder.deriv]
  field_simp
  ring

end SteadyVapourWithdrawalFromALiquefied
